import Mathlib

/-!
# Thermal expansion and degree of relaxation of a SiGe layer on silicon

A cubic Si₁₋ₓGeₓ layer on a silicon substrate is cooled from its growth temperature and is in tension when cold.

For thermal expansion, latF is the lattice parameter of an unstressed crystal at temperature T, and A is its value at the reference temperature t0. It is taken as latF = A·exp(p(T − t0) + q(T − t0)²/2), with constants p and q. The instantaneous linear expansion coefficient is the derivative of the lattice parameter with respect to T, divided by latF.

For the cooled layer, B is the unstressed lattice parameter of the substrate, and (1 + ff)B is that of the layer at the same temperature. The in-plane strain ee is measured from the layer's unstressed size, so its in-plane lattice parameter is (1 + ee)(1 + ff)B. The degree of relaxation is (in-plane − substrate)/(unstressed layer − substrate), in terms of these lattice parameters.
-/

open Real

namespace ThermalExpansionAndDegreeOfRelaxation

/-- For the given lattice parameter of an unstressed crystal, the instantaneous linear expansion coefficient at temperature T is p + q(T − t0). -/
theorem expansion_coefficient_linear_in_temperature (T t0 p q A latF : ℝ) (hT : 0 < T) (ht0 : 0 < t0) (hp : 0 < p) (hq : 0 < q) (hA : 0 < A)
    (elatF : latF = A * exp (p * (T - t0) + q * (T - t0) ^ 2 / 2)) :
    deriv (fun T ↦ A * exp (p * (T - t0) + q * (T - t0) ^ 2 / 2)) T / latF = p + q * (T - t0) := by
  subst elatF
  have hder : HasDerivAt (fun T ↦ A * exp (p * (T - t0) + q * (T - t0) ^ 2 / 2)) _ T :=
    ((((hasDerivAt_id' _).sub_const t0).const_mul p).fun_add (((((hasDerivAt_id' _).sub_const t0).fun_pow 2).const_mul q).div_const 2)).exp.const_mul A
  rw [hder.deriv]
  field_simp
  ring

/-- The degree of relaxation of a layer with tensile in-plane strain ee and positive relative lattice mismatch ff to the substrate is 1 + (1 + ff)·ee/ff. -/
theorem degree_of_relaxation_from_strain_and_misfit (B ee ff : ℝ) (hB : 0 < B) (hee : 0 < ee) (hff : 0 < ff) (hne : (1 + ff) * B - B ≠ 0) :
    ((1 + ee) * (1 + ff) * B - B) / ((1 + ff) * B - B) = 1 + (1 + ff) * ee / ff := by
  grind

end ThermalExpansionAndDegreeOfRelaxation
